import Mathlib

/-!
# Constraint counting in a methylated silica network

In a silica film, a fraction y of the Si atoms carries one CH₃ group each, and all other Si bonds go to bridging O, which gives 2 − y/2 O atoms per Si. The skeleton is the film without its methyl groups. The balance is the number of freedoms minus the number of constraints. It is counted in two ways: with atoms as points (3 freedoms each) held by bond lengths and angles, or with rigid bodies (6 freedoms each) held by joints. A bond acts as a hinge and removes 5 freedoms. Between two tetrahedra, an O atom removes 3 freedoms if its angle is free and 4 if it is fixed.

r is the number of bonds at an atom, at least 2; q is the fraction of O atoms with a fixed angle; kSi is the number of constraints at a fourfold Si atom, used also for the methyl C.
-/

open Real

namespace ConstraintCountingInAMethylatedSilica

/-- For an atom with r bonds, 3 point freedoms less r/2 stretching and 2r − 3 bending constraints give the same balance as 6 body freedoms less 5 for each of r/2 hinges. -/
theorem point_balance_eq_hinge_balance (r : ℝ) (hr : 0 < r) :
    3 - (r / 2 + 2 * r - 3) = 6 - 5 * r / 2 := by
  ring

/-- The skeleton's balance per Si atom, counted with tetrahedra joined at O atoms, equals 3y/2 less one for each fixed O angle. -/
theorem skeleton_balance_eq_surplus_sub_fixed_angles (y q : ℝ) (hy : 0 < y) (hq : 0 < q) :
    6 - (3 + q) * (2 - y / 2) = 3 * y / 2 - q * (2 - y / 2) := by
  ring

/-- For the whole film, the balance per Si atom counted with all atoms as points, including C and H, equals the skeleton's balance counted with joined tetrahedra plus one for each methyl group. -/
theorem film_point_balance_eq_skeleton_body_balance_add_methyl (y q kSi : ℝ) (hy : 0 < y) (hq : 0 < q) (ekSi : kSi = 4 / 2 + 2 * 4 - 3) :
    3 * (3 + 7 * y / 2) - (kSi + (2 - y / 2) * (1 + q) + kSi * y + 3 * y / 2) = 6 - (3 + q) * (2 - y / 2) + y := by
  subst ekSi
  ring

end ConstraintCountingInAMethylatedSilica
